import Mathlib

/-!
# Etch rate with parallel precursor and activated channels

A gas at constant flux etches a surface through two parallel channels. In one, molecules are trapped as non-interacting precursors at rate jin per unit area, then desorb or react with first-order rate constants qd and qr; t is time. The other channel is activated, with barrier e2.

Let b = 1/(kT), with Boltzmann's constant k and surface temperature T. The branching ratio is x = qr/qd = rho·exp(e1·b), where e1 > 0 is the precursor's desorption barrier minus its reaction barrier and rho is the reaction prefactor divided by the desorption prefactor. To first order in x, the steady etch rate is R₁ + R₂, with precursor rate R₁ = a·exp(e1·b) and activated rate R₂ = bb·exp(−e2·b). The prefactors a, bb, rho and the barriers are independent of temperature. For finite x the rate is R₁/(1 + x) + R₂.
-/

open Real

namespace EtchRateWithParallelPrecursorAnd

/-- The precursor density n(t) = jin/(qd + qr)·(1 − exp(−(qd + qr)·t)) satisfies the balance of trapping, desorption and reaction, dn/dt = jin − (qd + qr)·n, for t > 0. -/
theorem precursor_density_solves_rate_equation (t qd qr jin : ℝ) (ht : 0 < t) (hqd : 0 < qd) (hqr : 0 < qr) (hjin : 0 < jin) :
    deriv (fun t ↦ jin / (qd + qr) * (1 - exp ((-(qd + qr)) * t))) t = jin - (qd + qr) * (jin / (qd + qr) * (1 - exp ((-(qd + qr)) * t))) := by
  have hder : HasDerivAt (fun t ↦ jin / (qd + qr) * (1 - exp ((-(qd + qr)) * t))) _ t :=
    (((hasDerivAt_id' _).const_mul (-(qd + qr))).exp.const_sub 1).const_mul (jin / (qd + qr))
  rw [hder.deriv]
  field_simp
  ring

/-- The derivative of the etch rate R₁ + R₂ with respect to b = 1/(kT) is e1·R₁ − e2·R₂. -/
theorem etch_rate_deriv_inverse_temperature (a bb e1 e2 b : ℝ) (ha : 0 < a) (hbb : 0 < bb) (he1 : 0 < e1) (he2 : 0 < e2) (hb : 0 < b) :
    deriv (fun b ↦ a * exp (e1 * b) + bb * exp ((-e2) * b)) b = e1 * a * exp (e1 * b) - e2 * bb * exp ((-e2) * b) := by
  have hder : HasDerivAt (fun b ↦ a * exp (e1 * b) + bb * exp ((-e2) * b)) _ b :=
    (((hasDerivAt_id' _).const_mul e1).exp.const_mul a).fun_add (((hasDerivAt_id' _).const_mul (-e2)).exp.const_mul bb)
  rw [hder.deriv]
  ring

/-- The function b·(e1 + e2) − 2·ln(1 + x), with branching ratio x = rho·exp(e1·b), has derivative e1 + e2 − 2·e1·x/(1 + x) with respect to b. Up to an additive constant, this function is the logarithm of the ratio of the magnitudes of the slopes in b of the channel rates R₁/(1 + x) and R₂. -/
theorem finite_branching_log_slope_ratio_deriv (e1 e2 b rho : ℝ) (he1 : 0 < e1) (he2 : 0 < e2) (hb : 0 < b) (hrho : 0 < rho) :
    deriv (fun b ↦ b * (e1 + e2) - 2 * log (1 + rho * exp (e1 * b))) b = e1 + e2 - 2 * e1 * rho * exp (e1 * b) / (1 + rho * exp (e1 * b)) := by
  have hder : HasDerivAt (fun b ↦ b * (e1 + e2) - 2 * log (1 + rho * exp (e1 * b))) _ b :=
    ((hasDerivAt_id' _).mul_const (e1 + e2)).fun_sub ((((((hasDerivAt_id' _).const_mul e1).exp.const_mul rho).const_add 1).log (by positivity)).const_mul 2)
  rw [hder.deriv]
  ring

end EtchRateWithParallelPrecursorAnd
